import Mathlib

/-!
# Hydrogen passivation of silicon interface sites

At a silicon–dielectric interface, each site is active (one unpaired electron) or passivated by a bonded hydrogen atom. H₂ at fixed number density hc passivates active sites (rate constant kf), releasing H; passivated sites lose H (kd). Released H is removed, or is present at constant number density n, where it passivates active sites (ka) and strips passivated ones, forming H₂ (kr). The active fraction is f0 initially and ft at time t; its steady value is finf without free H and fn with it; lam = kf·hc + kd. For a target fraction fb, fa is the initial and y the steady fraction. With Arrhenius rate constants, A and B are the prefactors and ea and eb the activation energies of passivation and dissociation, th is the Boltzmann constant times temperature, and sp is gas pressure times partition coefficient, so hc = sp/th.
-/

open Real

namespace HydrogenPassivationOfSiliconInterfaceSites

/-- The active fraction that relaxes exponentially from f0 to kd/(kf·hc + kd) at the rate kf·hc + kd satisfies the rate equation df/dt = −kf·hc·f + kd·(1 − f). -/
theorem exponential_relaxation_satisfies_rate_equation (kf hc kd f0 t lam finf ft : ℝ) (hkf : 0 < kf) (hhc : 0 < hc) (hkd : 0 < kd)
    (hf0 : 0 < f0) (ht : 0 < t) (elam : lam = kf * hc + kd) (efinf : finf = kd / lam)
    (eft : ft = finf + (f0 - finf) * exp ((-lam) * t)) :
    deriv (fun t ↦ kd / (kf * hc + kd) + (f0 - kd / (kf * hc + kd)) * exp ((-(kf * hc + kd)) * t)) t = (-kf) * hc * ft + kd * (1 - ft) := by
  subst eft efinf elam
  have hder : HasDerivAt (fun t ↦ kd / (kf * hc + kd) + (f0 - kd / (kf * hc + kd)) * exp ((-(kf * hc + kd)) * t)) _ t :=
    (((hasDerivAt_id' _).const_mul (-(kf * hc + kd))).exp.const_mul (f0 - kd / (kf * hc + kd))).const_add (kd / (kf * hc + kd))
  rw [hder.deriv]
  field_simp
  ring

/-- At time zero the exponential expression for the active fraction equals f0. -/
theorem relaxation_starts_at_initial_fraction (kf hc kd f0 : ℝ) (hkf : 0 < kf) (hhc : 0 < hc) (hkd : 0 < kd) (hf0 : 0 < f0) :
    kd / (kf * hc + kd) + (f0 - kd / (kf * hc + kd)) * exp ((-(kf * hc + kd)) * 0) = f0 := by
  norm_num

/-- With the H₂ density set to zero, the expression for the active fraction reduces to 1 − (1 − f0)·exp(−kd·t). -/
theorem active_fraction_without_molecular_hydrogen (kf kd f0 t : ℝ) (hkf : 0 < kf) (hkd : 0 < kd) (hf0 : 0 < f0) (ht : 0 < t)
    (hne : kf * 0 + kd ≠ 0) :
    kd / (kf * 0 + kd) + (f0 - kd / (kf * 0 + kd)) * exp ((-(kf * 0 + kd)) * t) = 1 - (1 - f0) * exp ((-kd) * t) := by
  field_simp
  ring

/-- At the steady active fraction finf, the passivation and dissociation rates per site add up to 2·kf·hc·kd/(kf·hc + kd). Each of these events releases one hydrogen atom. -/
theorem steady_atomic_hydrogen_release_per_site (kf hc kd lam finf : ℝ) (hkf : 0 < kf) (hhc : 0 < hc) (hkd : 0 < kd)
    (elam : lam = kf * hc + kd) (efinf : finf = kd / lam) :
    kf * hc * finf + kd * (1 - finf) = 2 * kf * hc * kd / (kf * hc + kd) := by
  subst efinf elam
  field_simp
  ring

/-- With atomic hydrogen at density n, the net rate of change of the active fraction is zero at fn = (kd + kr·n)/(lam + (ka + kr)·n). -/
theorem steady_fraction_with_residual_atomic_hydrogen (kf hc kd n ka kr lam fn : ℝ) (hkf : 0 < kf) (hhc : 0 < hc) (hkd : 0 < kd) (hn : 0 < n)
    (hka : 0 < ka) (hkr : 0 < kr) (elam : lam = kf * hc + kd)
    (efn : fn = (kd + kr * n) / (lam + (ka + kr) * n)) :
    (-(kf * hc + ka * n)) * fn + (kd + kr * n) * (1 - fn) = 0 := by
  subst efn elam
  field_simp
  ring

/-- Atomic hydrogen at density n shifts the steady active fraction by n·(kr·kf·hc − ka·kd)/(lam·(lam + (ka + kr)·n)). -/
theorem steady_fraction_shift_from_residual_atomic_hydrogen (kf hc kd n ka kr lam finf fn : ℝ) (hkf : 0 < kf) (hhc : 0 < hc) (hkd : 0 < kd)
    (hn : 0 < n) (hka : 0 < ka) (hkr : 0 < kr) (elam : lam = kf * hc + kd)
    (efinf : finf = kd / lam) (efn : fn = (kd + kr * n) / (lam + (ka + kr) * n)) :
    fn - finf = n * (kr * kf * hc - ka * kd) / (lam * (lam + (ka + kr) * n)) := by
  subst efn efinf elam
  field_simp
  ring

/-- The ratio (fa − y)/(fb − y) compares the initial and target excesses over the steady active fraction y. Its derivative with respect to y is (fa − fb)/(fb − y)². -/
theorem deriv_excess_ratio_wrt_steady_fraction (y fa fb : ℝ) (hy : 0 < y) (hfa : 0 < fa) (hfb : 0 < fb) (hne : fb - y ≠ 0)
    (hne1 : (fb - y) ^ 2 ≠ 0) :
    deriv (fun y ↦ (fa - y) / (fb - y)) y = (fa - fb) / (fb - y) ^ 2 := by
  have hder : HasDerivAt (fun y ↦ (fa - y) / (fb - y)) _ y :=
    ((hasDerivAt_id' _).const_sub fa).fun_div ((hasDerivAt_id' _).const_sub fb) hne
  rw [hder.deriv]
  ring

/-- At fixed pressure, the logarithm of the ratio of the dissociation rate constant kd to the passivation rate kf·hc has the derivative 1/th + (eb − ea)/th² with respect to the thermal energy th. -/
theorem deriv_log_dissociation_passivation_ratio_wrt_thermal_energy (A B sp th ea eb : ℝ) (hA : 0 < A) (hB : 0 < B) (hsp : 0 < sp) (hth : 0 < th)
    (hea : 0 < ea) (heb : 0 < eb) :
    deriv (fun th ↦ log (B * th / (A * sp) * exp ((-(eb - ea)) / th))) th = 1 / th + (eb - ea) / th ^ 2 := by
  have hder : HasDerivAt (fun th ↦ log (B * th / (A * sp) * exp ((-(eb - ea)) / th))) _ th :=
    ((((hasDerivAt_id' _).const_mul B).div_const (A * sp)).fun_mul ((hasDerivAt_const _ (-(eb - ea))).fun_div (hasDerivAt_id' _) (by positivity)).exp).log (by positivity)
  rw [hder.deriv]
  field_simp
  ring

/-- At fixed pressure, the logarithm of the passivation rate kf·hc has the derivative −1/th + ea/th² with respect to the thermal energy th. -/
theorem deriv_log_passivation_rate_wrt_thermal_energy (A sp th ea : ℝ) (hA : 0 < A) (hsp : 0 < sp) (hth : 0 < th) (hea : 0 < ea) :
    deriv (fun th ↦ log (A * sp / th * exp ((-ea) / th))) th = (-1) / th + ea / th ^ 2 := by
  have hder : HasDerivAt (fun th ↦ log (A * sp / th * exp ((-ea) / th))) _ th :=
    (((hasDerivAt_const _ (A * sp)).fun_div (hasDerivAt_id' _) (by positivity)).fun_mul ((hasDerivAt_const _ (-ea)).fun_div (hasDerivAt_id' _) (by positivity)).exp).log (by positivity)
  rw [hder.deriv]
  field_simp
  ring

end HydrogenPassivationOfSiliconInterfaceSites
